import Mathlib

/-!
# Change of wire lag with chord position in the slicing of a round crystal

A wire cuts a round crystal of radius Rs perpendicular to the crystal axis. The chord is the straight line between the two points where the wire meets the crystal surface. Its position y is measured from the axis along the feed direction, and x is the position along the wire from the middle of the cut. The lag is the distance of the wire behind the chord.

The wire is flexible, has the constant tension Ts and a small slope, and runs at the wire speed Vs. It cuts at Ks·Vs times its load per unit length, where Ks is the Preston coefficient. All its points in the cut are taken to advance at the same speed, which makes the lag a parabola in x. Two alternative ways of cutting are considered: either the largest lag along the chord is held at hs, or the chord moves at the constant feed speed vs.
-/

open Real

namespace ChangeOfWireLagWithChord

/-- If the largest lag is held at hs, the lag is hs·(1 − x²/(Rs² − y²)). Its derivative with respect to the chord position y at fixed x is −2·hs·x²·y/(Rs² − y²)². -/
theorem deriv_lag_at_constant_bow (x hs Rs y : ℝ) (hx : 0 < x) (hhs : 0 < hs) (hRs : 0 < Rs) (hne : Rs ^ 2 - y ^ 2 ≠ 0)
    (hne1 : (Rs ^ 2 - y ^ 2) ^ 2 ≠ 0) :
    deriv (fun y ↦ hs * (1 - x ^ 2 / (Rs ^ 2 - y ^ 2))) y = (-2) * hs * x ^ 2 * y / (Rs ^ 2 - y ^ 2) ^ 2 := by
  have hder : HasDerivAt (fun y ↦ hs * (1 - x ^ 2 / (Rs ^ 2 - y ^ 2))) _ y :=
    (((hasDerivAt_const _ (x ^ 2)).fun_div (((hasDerivAt_id' _).fun_pow 2).const_sub (Rs ^ 2)) hne).const_sub 1).const_mul hs
  rw [hder.deriv]
  ring

/-- If the feed speed is held at vs, the lag is vs·(Rs² − y² − x²)/(2·Ks·Vs·Ts). Its derivative with respect to the chord position y at fixed x is −vs·y/(Ks·Vs·Ts). -/
theorem deriv_lag_at_constant_feed_speed (x Ks Vs Ts Rs vs y : ℝ) (hx : 0 < x) (hKs : 0 < Ks) (hVs : 0 < Vs) (hTs : 0 < Ts)
    (hRs : 0 < Rs) (hvs : 0 < vs) :
    deriv (fun y ↦ vs * (Rs ^ 2 - y ^ 2 - x ^ 2) / (2 * Ks * Vs * Ts)) y = (-vs) * y / (Ks * Vs * Ts) := by
  have hder : HasDerivAt (fun y ↦ vs * (Rs ^ 2 - y ^ 2 - x ^ 2) / (2 * Ks * Vs * Ts)) _ y :=
    (((((hasDerivAt_id' _).fun_pow 2).const_sub (Rs ^ 2)).sub_const (x ^ 2)).const_mul vs).div_const (2 * Ks * Vs * Ts)
  rw [hder.deriv]
  ring

end ChangeOfWireLagWithChord
